import Mathlib

/-!
# Hydrogen tail in the helium purge of a metal getter bed

A packed bed of metal getter, uniformly loaded with hydrogen, is purged with hydrogen-free helium. Premises are plug flow without axial dispersion, constant and uniform temperature, pressure and gas velocity, and local equilibrium by Sieverts' law, q = bb·√c. Here c is the H₂ concentration in the gas and q the solid loading in H₂ equivalents per bed volume. The tail is the falling concentration that follows the initial plateau.

zz is the distance from the inlet, tt the time since the purge began, ll the bed length, vv the superficial gas velocity, ee the void fraction and cc the H₂ concentration at the outlet. kk is the Sieverts coefficient for the hydrogen partial pressure p, q = kk·√p, so bb² = kk²·rt. pp is the total pressure, rt the gas constant times temperature, and gg = vv·pp/rt the molar helium flow per bed cross-section.
-/

open Real

namespace HydrogenTailInTheHeliumPurge

/-- The tail profile c = [bb·zz/(2(vv·tt − ee·zz))]², with the solid loading q = bb·√c, satisfies the hydrogen balance ∂(ee·c + q)/∂tt = −vv·∂c/∂zz. -/
theorem tail_profile_satisfies_hydrogen_balance (zz tt vv ee bb : ℝ) (hzz : 0 < zz) (htt : 0 < tt) (hvv : 0 < vv) (hee : 0 < ee)
    (hbb : 0 < bb) (hne : 2 * (vv * tt - ee * zz) ≠ 0) :
    deriv (fun tt ↦ ee * (bb * zz / (2 * (vv * tt - ee * zz))) ^ 2 + bb * (bb * zz / (2 * (vv * tt - ee * zz)))) tt = (-vv) * deriv (fun zz ↦ (bb * zz / (2 * (vv * tt - ee * zz))) ^ 2) zz := by
  have hder1 : HasDerivAt (fun tt ↦ ee * (bb * zz / (2 * (vv * tt - ee * zz))) ^ 2 + bb * (bb * zz / (2 * (vv * tt - ee * zz)))) _ tt :=
    ((((hasDerivAt_const _ (bb * zz)).fun_div ((((hasDerivAt_id' _).const_mul vv).sub_const (ee * zz)).const_mul 2) hne).fun_pow 2).const_mul ee).fun_add (((hasDerivAt_const _ (bb * zz)).fun_div ((((hasDerivAt_id' _).const_mul vv).sub_const (ee * zz)).const_mul 2) hne).const_mul bb)
  have hder2 : HasDerivAt (fun zz ↦ (bb * zz / (2 * (vv * tt - ee * zz))) ^ 2) _ zz :=
    (((hasDerivAt_id' _).const_mul bb).fun_div ((((hasDerivAt_id' _).const_mul ee).const_sub (vv * tt)).const_mul 2) hne).fun_pow 2
  rw [hder1.deriv, hder2.deriv]
  grind

/-- On the tail, the outlet concentration falls at the relative rate −(dcc/dtt)/cc = 2·vv/(vv·tt − ee·ll). -/
theorem relative_decay_rate_of_outlet_concentration (tt vv ee bb ll cc : ℝ) (htt : 0 < tt) (hvv : 0 < vv) (hee : 0 < ee) (hbb : 0 < bb)
    (hll : 0 < ll) (hne : 2 * (vv * tt - ee * ll) ≠ 0) (hne1 : cc ≠ 0)
    (hne2 : vv * tt - ee * ll ≠ 0) (ecc : cc = (bb * ll / (2 * (vv * tt - ee * ll))) ^ 2) :
    (-deriv (fun tt ↦ (bb * ll / (2 * (vv * tt - ee * ll))) ^ 2) tt) / cc = 2 * vv / (vv * tt - ee * ll) := by
  subst ecc
  have hder : HasDerivAt (fun tt ↦ (bb * ll / (2 * (vv * tt - ee * ll))) ^ 2) _ tt :=
    ((hasDerivAt_const _ (bb * ll)).fun_div ((((hasDerivAt_id' _).const_mul vv).sub_const (ee * ll)).const_mul 2) hne).fun_pow 2
  rw [hder.deriv]
  grind

/-- Converting the outlet concentration on the tail to a mole fraction, with bb² = kk²·rt and vv = gg·rt/pp, gives kk²·pp·ll²/(4(gg·tt − ee·ll·pp/rt)²). -/
theorem outlet_mole_fraction_in_terms_of_molar_flow (tt ee ll kk pp rt gg : ℝ) (htt : 0 < tt) (hee : 0 < ee) (hll : 0 < ll) (hkk : 0 < kk)
    (hpp : 0 < pp) (hrt : 0 < rt) (hgg : 0 < gg)
    (hne : 4 * (gg * rt / pp * tt - ee * ll) ^ 2 ≠ 0)
    (hne1 : 4 * (gg * tt - ee * ll * pp / rt) ^ 2 ≠ 0) :
    rt / pp * kk ^ 2 * rt * ll ^ 2 / (4 * (gg * rt / pp * tt - ee * ll) ^ 2) = kk ^ 2 * pp * ll ^ 2 / (4 * (gg * tt - ee * ll * pp / rt) ^ 2) := by
  field_simp

end HydrogenTailInTheHeliumPurge
